import Mathlib

/-!
# Decay exponent of fractal aggregates in free-molecular collisions

Identical primary particles stick together into aggregates of fractal dimension D. An aggregate of k primaries has a collision radius proportional to k^(1/D). With geometric cross-sections and Maxwellian velocities, the collision kernel of Smoluchowski's equation is homogeneous of degree h = 2/D − 1/2. At long times t the number concentration falls as t^(−z), with z = 1/(1 − h).

The theorems are algebra and calculus steps from two derivations of this law. The first, for 2 ≤ D ≤ 3, assumes a size distribution of the similarity form ψ(v/sz)/sz². Here v is the number of primaries in an aggregate, treated as continuous, sz is the size scale of the distribution, and ψ is its shape. The second, for 2 < D ≤ 3, bounds moments of the distribution and uses the abbreviation ε = 1 − 2/D.
-/

open Real

namespace DecayExponentOfFractalAggregatesIn

/-- For D > 0 and nonzero denominators, the exponent z = 1/(1 − h) with h = 2/D − 1/2 equals 2D/(3D − 4). -/
theorem decay_exponent_in_terms_of_fractal_dimension (D : ℝ) (hD : 0 < D) (hne : 1 - (2 / D - 1 / 2) ≠ 0) (hne1 : 3 * D - 4 ≠ 0) :
    1 / (1 - (2 / D - 1 / 2)) = 2 * D / (3 * D - 4) := by
  field_simp
  ring

/-- For the particular shape ψ(x) = x²·e^(−x) and positive v and sz, the derivative of ψ(v/sz)/sz² with respect to sz at fixed v is −(2ψ(x) + x·ψ′(x))/sz³, where x = v/sz. -/
theorem scale_derivative_of_similarity_form_for_example_shape (v sz : ℝ) (hv : 0 < v) (hsz : 0 < sz) :
    deriv (fun sz ↦ (v / sz) ^ 2 * exp ((-v) / sz) / sz ^ 2) sz = (-(2 * (v / sz) ^ 2 * exp (-(v / sz)) + v / sz * deriv (fun x ↦ x ^ 2 * exp (-x)) (v / sz))) / sz ^ 3 := by
  have hder1 : HasDerivAt (fun sz ↦ (v / sz) ^ 2 * exp ((-v) / sz) / sz ^ 2) _ sz :=
    ((((hasDerivAt_const _ v).fun_div (hasDerivAt_id' _) (by positivity)).fun_pow 2).fun_mul ((hasDerivAt_const _ (-v)).fun_div (hasDerivAt_id' _) (by positivity)).exp).fun_div ((hasDerivAt_id' _).fun_pow 2) (by positivity)
  have hder2 : HasDerivAt (fun x ↦ x ^ 2 * exp (-x)) _ (v / sz) :=
    ((hasDerivAt_id' _).fun_pow 2).fun_mul (hasDerivAt_id' _).fun_neg.exp
  rw [hder1.deriv, hder2.deriv]
  field_simp
  ring

/-- For D > 0 and 3D − 4 ≠ 0, the quantities z = 2D/(3D − 4) and ε = 1 − 2/D satisfy 1 − z/2 = z·ε. -/
theorem one_sub_half_exponent_eq_exponent_mul_epsilon (D : ℝ) (hD : 0 < D) (hne : 3 * D - 4 ≠ 0) :
    1 - D / (3 * D - 4) = 2 * D / (3 * D - 4) * (1 - 2 / D) := by
  grind

end DecayExponentOfFractalAggregatesIn
